import Mathlib

/-!
# Sensitivity of conductivity and mean free path inferred from the thermal resistances of two spheres

A black sphere of radius a sits in an infinite gray phonon medium with conductivity k and mean free path Λ. In a two-cone closure of the steady transport equation, its thermal resistance is R = (a + ℓ)/(4πka²), with ℓ = 4Λ/3. Thus y = a²R is linear in a, and two spheres determine k and ℓ.

In the theorems, b1 and b2 are the two radii, and p1 and p2 are the corresponding values of a²R. The inversion formulas are taken as premises: K1 = (b2 − b1)/(4π(p2 − p1)) is the conductivity k, and E1 = (b2·p1 − b1·p2)/(p2 − p1) is the length ℓ = 4Λ/3. Each derivative is taken with respect to p1 or p2, with the other and both radii fixed. The logarithmic sensitivity of a quantity X to p is (p/X)·∂X/∂p.
-/

open Real

namespace SensitivityOfConductivityAndMeanFree

/-- The logarithmic sensitivity of the inferred conductivity K1 to the first sphere's value p1 of a²R is (b1 + E1)/(b2 − b1). -/
theorem conductivity_log_sensitivity_to_first_sphere (b1 b2 p1 p2 E1 K1 : ℝ) (hb1 : 0 < b1) (hb2 : 0 < b2) (hp1 : 0 < p1) (hp2 : 0 < p2)
    (hne : p2 - p1 ≠ 0) (hne1 : 4 * π * (p2 - p1) ≠ 0) (hne2 : K1 ≠ 0) (hne3 : b2 - b1 ≠ 0)
    (eE1 : E1 = (b2 * p1 - b1 * p2) / (p2 - p1)) (eK1 : K1 = (b2 - b1) / (4 * π * (p2 - p1))) :
    p1 * deriv (fun p1 ↦ (b2 - b1) / (4 * π * (p2 - p1))) p1 / K1 = (b1 + E1) / (b2 - b1) := by
  subst eK1 eE1
  have hder : HasDerivAt (fun p1 ↦ (b2 - b1) / (4 * π * (p2 - p1))) _ p1 :=
    (hasDerivAt_const _ (b2 - b1)).fun_div (((hasDerivAt_id' _).const_sub p2).const_mul (4 * π)) hne1
  rw [hder.deriv]
  field_simp
  ring

/-- The logarithmic sensitivity of the inferred conductivity K1 to the second sphere's value p2 of a²R is −(b2 + E1)/(b2 − b1). -/
theorem conductivity_log_sensitivity_to_second_sphere (b1 b2 p1 p2 E1 K1 : ℝ) (hb1 : 0 < b1) (hb2 : 0 < b2) (hp1 : 0 < p1) (hp2 : 0 < p2)
    (hne : p2 - p1 ≠ 0) (hne1 : 4 * π * (p2 - p1) ≠ 0) (hne2 : K1 ≠ 0) (hne3 : b2 - b1 ≠ 0)
    (eE1 : E1 = (b2 * p1 - b1 * p2) / (p2 - p1)) (eK1 : K1 = (b2 - b1) / (4 * π * (p2 - p1))) :
    p2 * deriv (fun p2 ↦ (b2 - b1) / (4 * π * (p2 - p1))) p2 / K1 = (-(b2 + E1)) / (b2 - b1) := by
  subst eK1 eE1
  have hder : HasDerivAt (fun p2 ↦ (b2 - b1) / (4 * π * (p2 - p1))) _ p2 :=
    (hasDerivAt_const _ (b2 - b1)).fun_div (((hasDerivAt_id' _).sub_const p1).const_mul (4 * π)) hne1
  rw [hder.deriv]
  field_simp
  ring

/-- The logarithmic sensitivity of the inferred length E1 = 4Λ/3 to the first sphere's value p1 of a²R is (b1 + E1)(b2 + E1)/(E1·(b2 − b1)). -/
theorem length_ell_log_sensitivity_to_first_sphere (b1 b2 p1 p2 E1 : ℝ) (hb1 : 0 < b1) (hb2 : 0 < b2) (hp1 : 0 < p1) (hp2 : 0 < p2)
    (hne : p2 - p1 ≠ 0) (hne1 : E1 ≠ 0) (hne2 : E1 * (b2 - b1) ≠ 0)
    (eE1 : E1 = (b2 * p1 - b1 * p2) / (p2 - p1)) :
    p1 * deriv (fun p1 ↦ (b2 * p1 - b1 * p2) / (p2 - p1)) p1 / E1 = (b1 + E1) * (b2 + E1) / (E1 * (b2 - b1)) := by
  subst eE1
  have hder : HasDerivAt (fun p1 ↦ (b2 * p1 - b1 * p2) / (p2 - p1)) _ p1 :=
    (((hasDerivAt_id' _).const_mul b2).sub_const (b1 * p2)).fun_div ((hasDerivAt_id' _).const_sub p2) hne
  rw [hder.deriv]
  grind

/-- The logarithmic sensitivity of the inferred length E1 = 4Λ/3 to the second sphere's value p2 of a²R is −(b1 + E1)(b2 + E1)/(E1·(b2 − b1)). -/
theorem length_ell_log_sensitivity_to_second_sphere (b1 b2 p1 p2 E1 : ℝ) (hb1 : 0 < b1) (hb2 : 0 < b2) (hp1 : 0 < p1) (hp2 : 0 < p2)
    (hne : p2 - p1 ≠ 0) (hne1 : E1 ≠ 0) (hne2 : E1 * (b2 - b1) ≠ 0)
    (eE1 : E1 = (b2 * p1 - b1 * p2) / (p2 - p1)) :
    p2 * deriv (fun p2 ↦ (b2 * p1 - b1 * p2) / (p2 - p1)) p2 / E1 = (-(b1 + E1)) * (b2 + E1) / (E1 * (b2 - b1)) := by
  subst eE1
  have hder : HasDerivAt (fun p2 ↦ (b2 * p1 - b1 * p2) / (p2 - p1)) _ p2 :=
    (((hasDerivAt_id' _).const_mul b1).const_sub (b2 * p1)).fun_div ((hasDerivAt_id' _).sub_const p1) hne
  rw [hder.deriv]
  grind

end SensitivityOfConductivityAndMeanFree
